import Mathlib

/-!
# Induced current and RC delay in a planar silicon gap

Two electrodes bound planar silicon gaps of width d and permittivity ep. An electron and a hole drift apart at constant speeds ve and vh and induce a current i. Electrode 1 is grounded through a resistance, so the circuit current I obeys I + tau·dI/dt = i, with tau the resistance times the capacitance.

U is the potential of electrode 1 minus that of electrode 2. A fixed sheet of charge sig per area may lie at distance s from electrode 1; E1 is the field between them, positive away from electrode 1.

At time t, smooth is a circuit current for i = sin t, in dimensionless units; rise and fall are the circuit currents during and after a rectangular pulse i of height A and duration T. K is tau·d, independent of d. ratio is tau over the mean time of i for a pair released midway.
-/

open Real

namespace InducedCurrentAndRcDelayIn

/-- With the field E1 before the charge sheet and E1 + sig/ep behind it, the potential drops across the two parts of the gap add up to U. -/
theorem potential_drops_around_charge_sheet_sum_to_gap_voltage (d U sig ep s E1 : ℝ) (hd : 0 < d) (hU : 0 < U) (hsig : 0 < sig) (hep : 0 < ep)
    (hs : 0 < s) (eE1 : E1 = U / d - sig * (1 - s / d) / ep) :
    E1 * s + (E1 + sig / ep) * (d - s) = U := by
  subst eE1
  field_simp
  ring

/-- For a pair released at d/2, the electron and hole terms of the mean pulse time at fixed potential add up to d/8 · (1/ve + 1/vh). -/
theorem mean_pulse_time_for_pair_released_midway (d ve vh : ℝ) (hd : 0 < d) (hve : 0 < ve) (hvh : 0 < vh) :
    (d / 2) ^ 2 / (2 * d * ve) + (d - d / 2) ^ 2 / (2 * d * vh) = d / 8 * (1 / ve + 1 / vh) := by
  field_simp
  ring

/-- The current smooth satisfies the circuit equation when the induced current is sin t. -/
theorem smooth_current_satisfies_circuit_equation_for_sine_source (t tau smooth : ℝ) (ht : 0 < t) (htau : 0 < tau)
    (esmooth : smooth = (sin t - tau * cos t) / (1 + tau ^ 2)) :
    smooth + tau * deriv (fun t ↦ (sin t - tau * cos t) / (1 + tau ^ 2)) t = sin t := by
  subst esmooth
  have hder : HasDerivAt (fun t ↦ (sin t - tau * cos t) / (1 + tau ^ 2)) _ t :=
    ((hasDerivAt_id' _).sin.fun_sub ((hasDerivAt_id' _).cos.const_mul tau)).div_const (1 + tau ^ 2)
  rw [hder.deriv]
  field_simp
  ring

/-- The current rise satisfies the circuit equation with the constant induced current A. -/
theorem rising_current_satisfies_circuit_equation_for_constant_source (t tau A rise : ℝ) (ht : 0 < t) (htau : 0 < tau) (hA : 0 < A)
    (erise : rise = A * (1 - exp ((-t) / tau))) :
    rise + tau * deriv (fun t ↦ A * (1 - exp ((-t) / tau))) t = A := by
  subst erise
  have hder : HasDerivAt (fun t ↦ A * (1 - exp ((-t) / tau))) _ t :=
    (((hasDerivAt_id' _).fun_neg.div_const tau).exp.const_sub 1).const_mul A
  rw [hder.deriv]
  field_simp
  ring

/-- The current fall satisfies the circuit equation with zero induced current. -/
theorem falling_current_satisfies_circuit_equation_without_source (t T tau A fall : ℝ) (ht : 0 < t) (hT : 0 < T) (htau : 0 < tau) (hA : 0 < A)
    (efall : fall = A * (exp (T / tau) - 1) * exp ((-t) / tau)) :
    fall + tau * deriv (fun t ↦ A * (exp (T / tau) - 1) * exp ((-t) / tau)) t = 0 := by
  subst efall
  have hder : HasDerivAt (fun t ↦ A * (exp (T / tau) - 1) * exp ((-t) / tau)) _ t :=
    ((hasDerivAt_id' _).fun_neg.div_const tau).exp.const_mul (A * (exp (T / tau) - 1))
  rw [hder.deriv]
  field_simp
  ring

/-- When the gap width doubles at fixed K, ve and vh, the ratio of tau to the mean pulse time of a pair released midway falls to one quarter. -/
theorem doubling_gap_width_quarters_relative_delay (d ve vh K ratio : ℝ) (hd : 0 < d) (hve : 0 < ve) (hvh : 0 < vh) (hK : 0 < K)
    (eratio : ratio = K / d / (d / 8 * (1 / ve + 1 / vh))) :
    K / (2 * d) / (2 * d / 8 * (1 / ve + 1 / vh)) = ratio / 4 := by
  subst eratio
  field_simp
  ring

end InducedCurrentAndRcDelayIn
